import Mathlib

/-!
# Limits of the momentum transfer in two-body reactions and a false pair-production threshold

In a reaction 1+2→3+4 (c = 1) with positive masses m1, m2, m3, m4, the Mandelstam variables s, t, u add up to Sig, the sum of squared masses. In the centre-of-mass frame, psq and qsq are the squared initial and final momenta p² and q², and tmid = m1²+m3²−2E₁E₃, with E₁, E₃ the energies of particles 1 and 3. Above both thresholds, t ranges between t₊ = tmid+2pq and t₋ = tmid−2pq. The symbol ku is aᵤ in the Kibble cubic stu−(aₛs+aₜt+aᵤu). The formulas for psq, qsq, tmid and ku are premises.

For pair production such as e⁺e⁻→μ⁺μ⁻, ma is each incoming particle's mass, mb each outgoing particle's mass, Dab = mb²−ma², and Sab = 2(ma²+mb²) is the sum of squared masses. Wrongly assuming that forward emission has t = 0 gives the false threshold s = Sab.
-/

open Real

namespace LimitsOfTheMomentumTransferIn

/-- For arbitrary positive masses and s > 0, the product of the limits of t, t₊t₋ = tmid² − 4p²q², equals (m1² − m3²)(m2² − m4²) + Sig·ku/s. -/
theorem product_of_momentum_transfer_limits (s m1 m2 m3 m4 Sig ku psq qsq tmid : ℝ) (hs : 0 < s) (hm1 : 0 < m1) (hm2 : 0 < m2)
    (hm3 : 0 < m3) (hm4 : 0 < m4) (eSig : Sig = m1 ^ 2 + m2 ^ 2 + m3 ^ 2 + m4 ^ 2)
    (eku : ku = (m1 ^ 2 * m4 ^ 2 - m2 ^ 2 * m3 ^ 2) * (m1 ^ 2 + m4 ^ 2 - m2 ^ 2 - m3 ^ 2) / Sig)
    (epsq : psq = (s ^ 2 + m1 ^ 4 + m2 ^ 4 - 2 * s * m1 ^ 2 - 2 * s * m2 ^ 2 - 2 * m1 ^ 2 * m2 ^ 2) / (4 * s))
    (eqsq : qsq = (s ^ 2 + m3 ^ 4 + m4 ^ 4 - 2 * s * m3 ^ 2 - 2 * s * m4 ^ 2 - 2 * m3 ^ 2 * m4 ^ 2) / (4 * s))
    (etmid : tmid = m1 ^ 2 + m3 ^ 2 - 2 * (s + m1 ^ 2 - m2 ^ 2) * (s + m3 ^ 2 - m4 ^ 2) / (4 * s)) :
    tmid ^ 2 - 4 * psq * qsq = (m1 ^ 2 - m3 ^ 2) * (m2 ^ 2 - m4 ^ 2) + Sig * ku / s := by
  subst etmid eqsq epsq eku eSig
  field_simp
  ring

/-- When m3 = m1, the sum of squared masses times the Kibble coefficient aᵤ reduces to m1²(m2² − m4²)². -/
theorem kibble_u_coefficient_of_m3_eq_m1 (m1 m2 m4 : ℝ) (hm1 : 0 < m1) (hm2 : 0 < m2) (hm4 : 0 < m4) :
    (m1 ^ 2 + m2 ^ 2 + m1 ^ 2 + m4 ^ 2) * ((m1 ^ 2 * m4 ^ 2 - m2 ^ 2 * m1 ^ 2) * (m1 ^ 2 + m4 ^ 2 - m2 ^ 2 - m1 ^ 2) / (m1 ^ 2 + m2 ^ 2 + m1 ^ 2 + m4 ^ 2)) = m1 ^ 2 * (m2 ^ 2 - m4 ^ 2) ^ 2 := by
  field_simp
  ring

/-- When m4 = m2, the sum of squared masses times the Kibble coefficient aᵤ reduces to m2²(m1² − m3²)². -/
theorem kibble_u_coefficient_of_m4_eq_m2 (m1 m2 m3 : ℝ) (hm1 : 0 < m1) (hm2 : 0 < m2) (hm3 : 0 < m3) :
    (m1 ^ 2 + m2 ^ 2 + m3 ^ 2 + m2 ^ 2) * ((m1 ^ 2 * m2 ^ 2 - m2 ^ 2 * m3 ^ 2) * (m1 ^ 2 + m2 ^ 2 - m2 ^ 2 - m3 ^ 2) / (m1 ^ 2 + m2 ^ 2 + m3 ^ 2 + m2 ^ 2)) = m2 ^ 2 * (m1 ^ 2 - m3 ^ 2) ^ 2 := by
  field_simp
  ring

/-- In pair production, the expression s/4 − mb² for the squared centre-of-mass momentum of an outgoing particle equals −Dab/2 at the false threshold s = Sab. -/
theorem final_momentum_sq_at_false_threshold (ma mb Dab Sab : ℝ) (hma : 0 < ma) (hmb : 0 < mb) (eDab : Dab = mb ^ 2 - ma ^ 2)
    (eSab : Sab = 2 * (ma ^ 2 + mb ^ 2)) :
    Sab / 4 - mb ^ 2 = (-Dab) / 2 := by
  subst eSab eDab
  ring

/-- In pair production, (s − Sab)² equals (s − 4ma²)(s − 4mb²) + 4·Dab². Above both thresholds, the left side is the squared width of the false range Sab − s ≤ t ≤ 0, and the product on the right is the squared width (4pq)² of the true range. -/
theorem false_t_range_width_sq_eq_true_add_mass_term (s ma mb Dab Sab : ℝ) (hs : 0 < s) (hma : 0 < ma) (hmb : 0 < mb)
    (eDab : Dab = mb ^ 2 - ma ^ 2) (eSab : Sab = 2 * (ma ^ 2 + mb ^ 2)) :
    (s - Sab) ^ 2 = (s - 4 * ma ^ 2) * (s - 4 * mb ^ 2) + 4 * Dab ^ 2 := by
  subst eSab eDab
  ring

end LimitsOfTheMomentumTransferIn
